import Mathlib

/-!
# Diffraction orders and pitch window in an annular pupil

A line grating is imaged through an annular pupil. An off-axis illumination pole sends a zeroth and a neighbouring first diffraction order into the pupil, and the pole position is matched to the pitch so that the two orders land symmetrically about the axis. Pupil coordinates are wafer-side direction sines divided by the numerical aperture m, and g is the wavelength divided by the grating pitch. The pole centre lies at (s, 0), and (u, v) is the displacement of a source point from it, here with both components positive. The pole is a disc of radius r, and ee is the radius of the central obscuration, both in pupil coordinates. The coarse edge is the upper limit of the pitches at which every point of the pole delivers both orders.
-/

open Real

namespace DiffractionOrdersAndPitchWindowIn

/-- If the zeroth order lands at g/(2m) and the first order is shifted from it by −g/m, the first order lands at −g/(2m), the mirror position. -/
theorem first_order_mirrors_zeroth_order (g m : ℝ) (hg : 0 < g) (hm : 0 < m) :
    g / (2 * m) - g / m = (-g) / (2 * m) := by
  ring

/-- The first order of a source point displaced by (u, v) lands at (−s + u, v). Its squared pupil radius is s² + u² + v² − 2su. -/
theorem first_order_squared_pupil_radius (s u v : ℝ) (hs : 0 < s) (hu : 0 < u) (hv : 0 < v) :
    ((-s) + u) ^ 2 + v ^ 2 = s ^ 2 + u ^ 2 + v ^ 2 - 2 * s * u := by
  ring

/-- The coarse edge, divided by its value for a point pole, is ee/(ee + r). Its derivative with respect to the pole radius r at r = 0 is −1/ee. -/
theorem coarse_edge_relative_slope_at_point_pole (ee : ℝ) (hee : 0 < ee) (hne : ee + 0 ≠ 0) :
    deriv (fun r ↦ ee / (ee + r)) 0 = (-1) / ee := by
  have hder : HasDerivAt (fun r ↦ ee / (ee + r)) _ 0 :=
    (hasDerivAt_const _ ee).fun_div ((hasDerivAt_id' _).const_add ee) (by positivity)
  rw [hder.deriv]
  field_simp
  ring

end DiffractionOrdersAndPitchWindowIn
